import Mathlib

/-!
# Vacancy Capture Current and the Activation Energy of Divacancy Dissociation

Dilute vacancies in a crystal diffuse isotropically, exert no force on each other beyond the capture radius Rs, and form a divacancy whenever two reach that separation. Around a tagged vacancy, the stationary concentration of the others at distance r is C0·(1 − Rs/r), where C0 is its value far away. The relative diffusion coefficient is 2·Ds, with Ds the diffusion coefficient of one vacancy.

In the dissociation rate, Ds is instead the prefactor of that coefficient, which is Ds·exp(−bt·em), with em the migration energy and bt = 1/(k_B·T). Nn is the number of lattice sites per volume, zs the number of nearest neighbours of a site, and eb the binding energy: the energy of two isolated vacancies minus that of the divacancy. The rate follows from detailed balance with all bonds equivalent; Rs, Ds, Nn, eb and em do not depend on temperature.
-/

open Real

namespace VacancyCaptureCurrentAndTheActivation

/-- For the concentration profile C0·(1 − Rs/r) around a tagged vacancy, the inward diffusion current through the sphere of radius r is 8π·Rs·Ds·C0. -/
theorem inward_vacancy_current_eq (r Rs Ds C0 : ℝ) (hr : 0 < r) (hRs : 0 < Rs) (hDs : 0 < Ds) (hC0 : 0 < C0) :
    4 * π * r ^ 2 * 2 * Ds * deriv (fun r ↦ C0 * (1 - Rs / r)) r = 8 * π * Rs * Ds * C0 := by
  have hder : HasDerivAt (fun r ↦ C0 * (1 - Rs / r)) _ r :=
    (((hasDerivAt_const _ Rs).fun_div (hasDerivAt_id' _) (by positivity)).const_sub 1).const_mul C0
  rw [hder.deriv]
  field_simp
  ring

/-- The negative slope of the logarithm of the divacancy dissociation rate against 1/(k_B·T) is the sum of the binding energy and the migration energy. -/
theorem neg_deriv_log_dissociation_rate_eq_binding_add_migration (Rs Ds Nn zs eb bt em : ℝ) (hRs : 0 < Rs) (hDs : 0 < Ds) (hNn : 0 < Nn) (hzs : 0 < zs)
    (heb : 0 < eb) (hbt : 0 < bt) (hem : 0 < em) :
    -deriv (fun bt ↦ log (8 * π * Rs * Ds * exp ((-bt) * em) * Nn / zs * exp ((-bt) * eb))) bt = eb + em := by
  have hder : HasDerivAt (fun bt ↦ log (8 * π * Rs * Ds * exp ((-bt) * em) * Nn / zs * exp ((-bt) * eb))) _ bt :=
    ((((((hasDerivAt_id' _).fun_neg.mul_const em).exp.const_mul (8 * π * Rs * Ds)).mul_const Nn).div_const zs).fun_mul ((hasDerivAt_id' _).fun_neg.mul_const eb).exp).log (by positivity)
  rw [hder.deriv]
  field_simp
  ring

end VacancyCaptureCurrentAndTheActivation
